import Mathlib

/-!
# Recovering the two-centre integrals of the diamond-lattice sp³ model

The diamond lattice is described by a tight-binding model with orthonormal s, px, py, pz orbitals on each atom, nearest-neighbour two-centre hopping and no spin–orbit coupling. The symbols sps, pps and ppp are the Slater–Koster integrals Vspσ, Vppσ and Vppπ of one bond. Each atom has four bonds with direction cosines ±1/√3, so these integrals enter the Bloch Hamiltonian through the combinations Vsp = 4Vspσ/√3, Vxx = 4(Vppσ + 2Vppπ)/3 and Vxy = 4(Vppσ − Vppπ)/3. The symbols vsp, vxx and vxy are given values of these combinations, which couple, between the two sublattices, s to p orbitals, p orbitals along the same axis, and p orbitals along different axes, respectively. All are real energies. The theorems check algebraically that the formulas for the bond integrals in terms of vsp, vxx and vxy reproduce these values.
-/

open Real

namespace RecoveringTheTwoCentreIntegralsOf

/-- If Vspσ = √3·Vsp/4, then the s–p combination 4Vspσ/√3 equals Vsp. -/
theorem sp_sigma_integral_reproduces_vsp (vsp sps : ℝ) (esps : sps = √3 * vsp / 4) :
    4 * sps / √3 = vsp := by
  subst esps
  field_simp

/-- If Vppσ = (Vxx + 2Vxy)/4 and Vppπ = (Vxx − Vxy)/4, then the combination 4(Vppσ + 2Vppπ)/3 equals Vxx. -/
theorem pp_integrals_reproduce_vxx (vxx vxy ppp pps : ℝ) (eppp : ppp = (vxx - vxy) / 4) (epps : pps = (vxx + 2 * vxy) / 4) :
    4 * (pps + 2 * ppp) / 3 = vxx := by
  subst epps eppp
  ring

/-- If Vppσ = (Vxx + 2Vxy)/4 and Vppπ = (Vxx − Vxy)/4, then the combination 4(Vppσ − Vppπ)/3 equals Vxy. -/
theorem pp_integrals_reproduce_vxy (vxx vxy ppp pps : ℝ) (eppp : ppp = (vxx - vxy) / 4) (epps : pps = (vxx + 2 * vxy) / 4) :
    4 * (pps - ppp) / 3 = vxy := by
  subst epps eppp
  ring

end RecoveringTheTwoCentreIntegralsOf
